import Mathlib

/-!
# Expected error of a soft sensor for etch rate below and above the interpolation peak

A soft sensor predicts the etch rate of a wafer linearly from p optical emission channels and is trained on n wafers. The channels are independent standard normal variables. The etch rate, measured from its population mean, is a linear combination of them plus independent noise of mean zero. b is the norm of the true coefficient vector, and s is the standard deviation of the noise.

For p < n − 1 the sensor is the ordinary least-squares fit, with expected squared error s² + s²p/(n − p − 1) on a new wafer. For p > n + 1 it is the fit of smallest coefficient norm through all training readings, with expected squared error s² + b²(1 − n/p) + s²n/(p − n − 1). Both error formulas are taken as given. p is treated as a real variable, with n, b and s fixed. For b > s, the second error turns from falling to rising at p = b(n + 1)/(b − s).
-/

open Real

namespace ExpectedErrorOfASoftSensor

/-- The expected squared error of the least-squares sensor, written as new-wafer noise s² plus fitted training noise s²p/(n − p − 1), equals s²(n − 1)/(n − p − 1). -/
theorem least_squares_error_as_single_fraction (n p s : ℝ) (hn : 0 < n) (hp : 0 < p) (hs : 0 < s) (hne : n - p - 1 ≠ 0) :
    s ^ 2 + s ^ 2 * p / (n - p - 1) = s ^ 2 * (n - 1) / (n - p - 1) := by
  field_simp
  ring

/-- The derivative of the minimum-norm sensor's expected squared error with respect to the number of channels p is n(b²/p² − s²/(p − n − 1)²). -/
theorem deriv_min_norm_error_wrt_channel_count (n p b s : ℝ) (hn : 0 < n) (hp : 0 < p) (hb : 0 < b) (hs : 0 < s) (hne : p - n - 1 ≠ 0)
    (hne1 : (p - n - 1) ^ 2 ≠ 0) :
    deriv (fun p ↦ s ^ 2 + b ^ 2 * (1 - n / p) + s ^ 2 * n / (p - n - 1)) p = n * (b ^ 2 / p ^ 2 - s ^ 2 / (p - n - 1) ^ 2) := by
  have hder : HasDerivAt (fun p ↦ s ^ 2 + b ^ 2 * (1 - n / p) + s ^ 2 * n / (p - n - 1)) _ p :=
    (((((hasDerivAt_const _ n).fun_div (hasDerivAt_id' _) (by positivity)).const_sub 1).const_mul (b ^ 2)).const_add (s ^ 2)).fun_add ((hasDerivAt_const _ (s ^ 2 * n)).fun_div (((hasDerivAt_id' _).sub_const n).sub_const 1) hne)
  rw [hder.deriv]
  ring

/-- At p = b(n + 1)/(b − s), the expression for the minimum-norm sensor's expected squared error takes the value s² + b² − n(b − s)²/(n + 1). -/
theorem min_norm_error_at_turning_point (n b s : ℝ) (hn : 0 < n) (hb : 0 < b) (hs : 0 < s) (hne : b * (n + 1) / (b - s) ≠ 0)
    (hne1 : b - s ≠ 0) (hne2 : b * (n + 1) / (b - s) - n - 1 ≠ 0) :
    s ^ 2 + b ^ 2 * (1 - n / (b * (n + 1) / (b - s))) + s ^ 2 * n / (b * (n + 1) / (b - s) - n - 1) = s ^ 2 + b ^ 2 - n * (b - s) ^ 2 / (n + 1) := by
  grind

end ExpectedErrorOfASoftSensor
